import Mathlib

/-!
# Two-electron emission transient of a negative-U centre

Identical, independent defect centres each hold two electrons at time t = 0. The electrons leave one at a time without recapture, the first at rate a and the second at rate b (total rates per centre, constant, positive and unequal). P2 and P1 are the fractions of centres holding two electrons and one electron. Their rate equations are dP2/dt = −a·P2 and dP1/dt = a·P2 − b·P1. The theorems use the expressions P2 = exp(−a·t) and P1 = a/(b−a)·(exp(−a·t) − exp(−b·t)). The mean number of trapped electrons per centre is nbar = 2·P2 + P1.

En0, En1 and En2 are the energies of the relaxed centre with zero, one and two electrons, and EnC is the conduction-band edge. The effective correlation energy is U = En2 + En0 − 2·En1, which is negative for a negative-U centre.
-/

open Real

namespace TwoElectronEmissionTransientOfA

/-- For t > 0, the one-electron fraction P1 = a/(b−a)·(exp(−a·t) − exp(−b·t)) satisfies dP1/dt = a·P2 − b·P1, with P2 = exp(−a·t). -/
theorem one_electron_fraction_satisfies_rate_equation (a b t P1 P2 : ℝ) (ha : 0 < a) (hb : 0 < b) (ht : 0 < t) (hne : b - a ≠ 0)
    (eP1 : P1 = a / (b - a) * (exp ((-a) * t) - exp ((-b) * t))) (eP2 : P2 = exp ((-a) * t)) :
    deriv (fun t ↦ a / (b - a) * (exp ((-a) * t) - exp ((-b) * t))) t = a * P2 - b * P1 := by
  subst eP2 eP1
  have hder : HasDerivAt (fun t ↦ a / (b - a) * (exp ((-a) * t) - exp ((-b) * t))) _ t :=
    (((hasDerivAt_id' _).const_mul (-a)).exp.fun_sub ((hasDerivAt_id' _).const_mul (-b)).exp).const_mul (a / (b - a))
  rw [hder.deriv]
  field_simp
  ring

/-- The expression for the one-electron fraction vanishes at t = 0. -/
theorem one_electron_fraction_initially_zero (a b : ℝ) (ha : 0 < a) (hb : 0 < b) (hne : b - a ≠ 0) :
    a / (b - a) * (exp ((-a) * 0) - exp ((-b) * 0)) = 0 := by
  ring

/-- The mean number of trapped electrons is the sum of exp(−a·t) with amplitude (2b−a)/(b−a) and exp(−b·t) with amplitude −a/(b−a). -/
theorem trapped_number_as_two_exponentials (a b t P1 P2 nbar : ℝ) (ha : 0 < a) (hb : 0 < b) (ht : 0 < t) (hne : b - a ≠ 0)
    (eP1 : P1 = a / (b - a) * (exp ((-a) * t) - exp ((-b) * t))) (eP2 : P2 = exp ((-a) * t))
    (enbar : nbar = 2 * P2 + P1) :
    nbar = (2 * b - a) / (b - a) * exp ((-a) * t) - a / (b - a) * exp ((-b) * t) := by
  subst enbar eP2 eP1
  field_simp
  ring

/-- For t > 0, the time derivative of the mean number of trapped electrons is −a·P2 − b·P1, the negative of the emission current per centre. -/
theorem trapped_number_derivative_eq_neg_emission_current (a b t P1 P2 : ℝ) (ha : 0 < a) (hb : 0 < b) (ht : 0 < t) (hne : b - a ≠ 0)
    (eP1 : P1 = a / (b - a) * (exp ((-a) * t) - exp ((-b) * t))) (eP2 : P2 = exp ((-a) * t)) :
    deriv (fun t ↦ 2 * exp ((-a) * t) + a / (b - a) * (exp ((-a) * t) - exp ((-b) * t))) t = (-a) * P2 - b * P1 := by
  subst eP2 eP1
  have hder : HasDerivAt (fun t ↦ 2 * exp ((-a) * t) + a / (b - a) * (exp ((-a) * t) - exp ((-b) * t))) _ t :=
    (((hasDerivAt_id' _).const_mul (-a)).exp.const_mul 2).fun_add ((((hasDerivAt_id' _).const_mul (-a)).exp.fun_sub ((hasDerivAt_id' _).const_mul (-b)).exp).const_mul (a / (b - a)))
  rw [hder.deriv]
  field_simp
  ring

/-- For b = a/2, the mean number of trapped electrons reduces to the single exponential 2·exp(−a·t/2). -/
theorem single_exponential_when_second_rate_is_half_the_first (a t : ℝ) (ha : 0 < a) (ht : 0 < t) (hne : a / 2 - a ≠ 0) :
    2 * exp ((-a) * t) + a / (a / 2 - a) * (exp ((-a) * t) - exp ((-(a / 2)) * t)) = 2 * exp ((-a) * t / 2) := by
  field_simp
  ring

/-- The energy EnC + En1 − En2 needed to move the first electron to the conduction band, minus the energy EnC + En0 − En1 needed for the second, equals −U. -/
theorem removal_energy_difference_eq_neg_correlation_energy (En1 En2 En0 EnC : ℝ) (hEn1 : 0 < En1) (hEn2 : 0 < En2) (hEn0 : 0 < En0) (hEnC : 0 < EnC) :
    EnC + En1 - En2 - (EnC + En0 - En1) = -(En2 + En0 - 2 * En1) := by
  ring

end TwoElectronEmissionTransientOfA
